import Mathlib

/-!
# Growth rate of GeSn from GeH₄ and SnCl₄ with germanium loss as GeCl₂

A GeSn film grows steadily from GeH₄ and SnCl₄ in hydrogen, with constant surface chlorine. Only incorporated Sn leaves chlorine, four atoms each. A fraction p of these Cl atoms leaves as GeCl₂, the rest as HCl, so each Sn atom costs 2p Ge atoms; Ge has no other loss path. Rates count atoms per area and time. g0 is the gross Ge deposition rate, the same in all compared cases, x the film's Sn atom fraction, and s the Sn incorporation rate divided by g0. The atom balance gives the net growth rate (Ge plus Sn) as g0·(1 + (1 − 2p)·s), or as Gp = g0/Den with Den = 1 − (1 − 2p)·x; these expressions are taken as given. y is the fraction of GeCl₂ among the product molecules (GeCl₂ and HCl), so p = 2y/(1 + y).
-/

open Real

namespace GrowthRateOfGesnFromGeh

/-- If the fraction of Cl atoms leaving as GeCl₂ is p = 2y/(1 + y), then p/(2 − p) returns y, the fraction of GeCl₂ among the product molecules. -/
theorem molecule_fraction_from_chlorine_fraction (y : ℝ) (hy : 0 < y) (hne : 2 - 2 * y / (1 + y) ≠ 0) :
    2 * y / (1 + y) / (2 - 2 * y / (1 + y)) = y := by
  field_simp
  ring

/-- Compared with the rate g0/(1 − x) of a film with the same Sn fraction and no Ge loss, the growth rate Gp is lower by the fraction 2px/(1 − x + 2px). -/
theorem growth_penalty_at_fixed_composition (x p g0 Den Gp : ℝ) (hx : 0 < x) (hp : 0 < p) (hg0 : 0 < g0) (hne : Den ≠ 0)
    (hne1 : 1 - x + 2 * p * x ≠ 0) (eDen : Den = 1 - (1 - 2 * p) * x) (eGp : Gp = g0 / Den) :
    1 - Gp * (1 - x) / g0 = 2 * p * x / (1 - x + 2 * p * x) := by
  subst eGp eDen
  field_simp
  ring

/-- Inserting the Sn fraction x = s/(1 + (1 − 2p)·s) that results from a given tin rate into g0/(1 − (1 − 2p)·x) gives the growth rate g0·(1 + (1 − 2p)·s). -/
theorem growth_rate_formulas_agree_at_resulting_tin_fraction (p s g0 : ℝ) (hp : 0 < p) (hs : 0 < s) (hg0 : 0 < g0)
    (hne : 1 - (1 - 2 * p) * (s / (1 + (1 - 2 * p) * s)) ≠ 0)
    (hne1 : 1 + (1 - 2 * p) * s ≠ 0) :
    g0 / (1 - (1 - 2 * p) * (s / (1 + (1 - 2 * p) * s))) = g0 * (1 + (1 - 2 * p) * s) := by
  field_simp
  ring

/-- Compared with the rate g0 + x·Gp of a film with the same Sn incorporation rate x·Gp and no Ge loss, the growth rate Gp is lower by the fraction 2px/(1 + 2px). Here x is the Sn fraction of the film that does lose Ge. -/
theorem growth_penalty_at_fixed_tin_rate (x p g0 Den Gp : ℝ) (hx : 0 < x) (hp : 0 < p) (hg0 : 0 < g0) (hne : Den ≠ 0)
    (hne1 : g0 + x * Gp ≠ 0) (eDen : Den = 1 - (1 - 2 * p) * x) (eGp : Gp = g0 / Den) :
    1 - Gp / (g0 + x * Gp) = 2 * p * x / (1 + 2 * p * x) := by
  subst eGp eDen
  grind

/-- For x > 0, the fraction p of Cl atoms leaving as GeCl₂ is recovered from the gross Ge rate, the growth rate and the Sn fraction as (g0 − (1 − x)·Gp)/(2x·Gp). -/
theorem chlorine_fraction_from_growth_rate (x p g0 Den Gp : ℝ) (hx : 0 < x) (hp : 0 < p) (hg0 : 0 < g0) (hne : Den ≠ 0)
    (hne1 : 2 * x * Gp ≠ 0) (eDen : Den = 1 - (1 - 2 * p) * x) (eGp : Gp = g0 / Den) :
    (g0 - (1 - x) * Gp) / (2 * x * Gp) = p := by
  subst eGp eDen
  grind

end GrowthRateOfGesnFromGeh
